import Mathlib

/-!
# Algebraic decay of the charge under an emptying CCD electrode

Electrons under a silicon CCD electrode of length ell drift and diffuse from a closed end, x = 0, to an open sink, x = ell. Mobility μ and body factor n are constant; fringing fields, trapping and generation are neglected. Let v be the magnitude of the electron charge per area plus the constant n·C_ox·φ_t, with C_ox the oxide capacitance per area and φ_t the thermal voltage. Then ∂v/∂t = (D/2) ∂²(v²)/∂x², where D = μ/(n·C_ox). The small value of v at the sink is set to zero.

The separated form is v = g(t)·F(u), u = x/ell, with F = 1 and zero slope at the closed end and F = 0 at the sink. Here tt is the time, gm the amplitude g at time zero, aa the dimensionless separation constant, and w = F², which obeys d²w/du² = −2·aa·√w.
-/

open Real

namespace AlgebraicDecayOfTheChargeUnder

/-- The amplitude g = gm/(1 + aa·D·gm·tt/ell²) has the time derivative −aa·D·g²/ell², so it decays at a rate proportional to its own square. -/
theorem algebraic_decay_satisfies_amplitude_equation (tt D ell gm aa : ℝ) (htt : 0 < tt) (hD : 0 < D) (hell : 0 < ell) (hgm : 0 < gm)
    (haa : 0 < aa) :
    deriv (fun tt ↦ gm / (1 + aa * D * gm * tt / ell ^ 2)) tt = (-aa) * D * (gm / (1 + aa * D * gm * tt / ell ^ 2)) ^ 2 / ell ^ 2 := by
  have hder : HasDerivAt (fun tt ↦ gm / (1 + aa * D * gm * tt / ell ^ 2)) _ tt :=
    (hasDerivAt_const _ gm).fun_div ((((hasDerivAt_id' _).const_mul (aa * D * gm)).div_const (ell ^ 2)).const_add 1) (by positivity)
  rw [hder.deriv]
  field_simp
  ring

/-- The expression (4·aa/3)(1 − w^(3/2)) for half the squared slope, (dw/du)²/2, has the derivative −2·aa·√w with respect to w. This is the right-hand side of the profile equation for w. -/
theorem deriv_half_squared_profile_slope (w aa : ℝ) (hw : 0 < w) (haa : 0 < aa) :
    deriv (fun w ↦ 4 * aa / 3 * (1 - (√w) ^ 3)) w = (-2) * aa * √w := by
  have hder : HasDerivAt (fun w ↦ 4 * aa / 3 * (1 - (√w) ^ 3)) _ w :=
    ((((hasDerivAt_id' _).sqrt (by positivity)).fun_pow 3).const_sub 1).const_mul (4 * aa / 3)
  rw [hder.deriv]
  field_simp
  ring

end AlgebraicDecayOfTheChargeUnder
